import Mathlib

/-!
# Distances between random donors and the Coulomb shift at the nearest one

Donors in a lightly doped crystal are modelled as points placed at random, without correlation, with uniform mean number density Ns. Around a reference site, a donor or an acceptor, lies a sphere of radius r; a reference donor is not counted. The mean number of donors in the sphere is mu = 4π·Ns·r³/3, and the actual number follows a Poisson distribution.

In a variant with a fixed total, m donors are placed independently and uniformly in a finite ball; p and q are the probabilities that a given donor lies in the first or the second of two disjoint regions.

For a negatively charged acceptor as reference site, t is the Coulomb energy of an electron at the nearest donor, divided by its value at the distance where mu = 1. Other charges and free-carrier screening are left out.
-/

open Real

namespace DistancesBetweenRandomDonorsAndThe

/-- The Poisson probability of finding exactly three donors in the sphere has a derivative with respect to the mean number mu. It equals the probability of two donors minus the probability of three. -/
theorem deriv_poisson_probability_three_donors (mu : ℝ) (hmu : 0 < mu) :
    deriv (fun mu ↦ exp (-mu) * mu ^ 3 / 6) mu = exp (-mu) * mu ^ 2 / 2 - exp (-mu) * mu ^ 3 / 6 := by
  have hder : HasDerivAt (fun mu ↦ exp (-mu) * mu ^ 3 / 6) _ mu :=
    ((hasDerivAt_id' _).fun_neg.exp.fun_mul ((hasDerivAt_id' _).fun_pow 3)).div_const 6
  rw [hder.deriv]
  ring

/-- The negative derivative, with respect to the radius, of the probability that the sphere contains no donor is the Hertz density of the nearest-neighbour distance. -/
theorem neg_deriv_empty_sphere_probability_eq_hertz_density (r Ns : ℝ) (hr : 0 < r) (hNs : 0 < Ns) :
    -deriv (fun r ↦ exp ((-4) * π * Ns * r ^ 3 / 3)) r = 4 * π * Ns * r ^ 2 * exp ((-4) * π * Ns * r ^ 3 / 3) := by
  have hder : HasDerivAt (fun r ↦ exp ((-4) * π * Ns * r ^ 3 / 3)) _ r :=
    ((((hasDerivAt_id' _).fun_pow 3).const_mul ((-4) * π * Ns)).div_const 3).exp
  rw [hder.deriv]
  ring

/-- For a fixed number m of donors, the mean product of the counts in two disjoint regions, m(m − 1)pq, minus the product of the mean counts, m²pq, equals −mpq. -/
theorem covariance_of_counts_fixed_donor_number (m p q : ℝ) (hm : 0 < m) (hp : 0 < p) (hq : 0 < q) :
    m * (m - 1) * p * q - m ^ 2 * p * q = (-m) * p * q := by
  ring

/-- The probability exp(−1/t³) that the scaled Coulomb shift at the nearest donor is below t has the derivative (3/t⁴)·exp(−1/t³) with respect to t, which is the probability density of the scaled shift. -/
theorem deriv_coulomb_shift_distribution_eq_density (t : ℝ) (ht : 0 < t) :
    deriv (fun t ↦ exp ((-1) / t ^ 3)) t = 3 / t ^ 4 * exp ((-1) / t ^ 3) := by
  have hder : HasDerivAt (fun t ↦ exp ((-1) / t ^ 3)) _ t :=
    ((hasDerivAt_const _ (-1)).fun_div ((hasDerivAt_id' _).fun_pow 3) (by positivity)).exp
  rw [hder.deriv]
  field_simp
  ring

end DistancesBetweenRandomDonorsAndThe
